import Mathlib

/-!
# Body voltage of a walking technician: discharge between steps and the periodic peak

A technician walks on an insulating floor. The body is modelled as a constant capacitance cs that discharges to ground through the ohmic resistance rs alone, so between steps the voltage V, measured from ground, obeys cs · dV/dt = −V/rs. Here t is the time since the latest step, and v0 is the voltage just after that step. Steps come at equal intervals T, and each instantaneously adds the same charge qs, raising the voltage by qs/cs. The dimensionless ratio y = T/(rs · cs) is the step interval divided by the discharge time constant. One interval multiplies the voltage by exp(−y), so a peak V just after one step is followed by the peak exp(−y) · V + qs/cs just after the next. All these quantities are taken to be positive.
-/

open Real

namespace BodyVoltageOfAWalkingTechnician

/-- The voltage V(t) = v0 · exp(−t/(rs · cs)) satisfies the discharge equation cs · dV/dt = −V/rs at every time t > 0. -/
theorem exponential_decay_satisfies_discharge_equation (t rs cs v0 : ℝ) (ht : 0 < t) (hrs : 0 < rs) (hcs : 0 < cs) (hv0 : 0 < v0) :
    cs * deriv (fun t ↦ v0 * exp ((-t) / (rs * cs))) t = (-v0) * exp ((-t) / (rs * cs)) / rs := by
  have hder : HasDerivAt (fun t ↦ v0 * exp ((-t) / (rs * cs))) _ t :=
    ((hasDerivAt_id' _).fun_neg.div_const (rs * cs)).exp.const_mul v0
  rw [hder.deriv]
  field_simp

/-- The peak voltage (qs/cs)/(1 − exp(−y)) is unchanged when it is multiplied by the decay factor exp(−y) of one interval and then raised by the jump qs/cs of one step. -/
theorem periodic_peak_is_fixed_by_decay_and_step (y cs qs : ℝ) (hy : 0 < y) (hcs : 0 < cs) (hqs : 0 < qs) (hne : 1 - exp (-y) ≠ 0) :
    exp (-y) * (qs / cs) / (1 - exp (-y)) + qs / cs = qs / cs / (1 - exp (-y)) := by
  field_simp
  ring

end BodyVoltageOfAWalkingTechnician
